import Mathlib

/-!
# Decay of a virtual leak: inverse-square viscous load and crossover to molecular flow

An ideal gas at constant temperature drains quasi-steadily from a rigid store of volume vv and initial pressure pp through a narrow path into vacuum; t is time. The store pressure P and gas load (throughput) Q obey −vv·dP/dt = Q.

Viscous flow gives Q = kk·P², with time scale taus = vv/(kk·pp) and load Qvs at time t. For a round tube of radius ra and length ell, the coefficient kk is kgeo; vis is the gas viscosity and vb the mean molecular speed.

To include molecular flow, the additive law Q = kk·P² + cc·P is assumed, with molecular conductance cc. In this model pcs = cc/kk is the crossover pressure, tms = vv/cc the molecular time constant, t0s = tms·ln(1 + pcs/pp) a time offset, zs = (t + t0s)/tms the reduced time, Pms the store pressure and Qms the load.
-/

open Real

namespace DecayOfAVirtualLeakInverse

/-- The viscous load kk·pp²/(1 + t/taus)² equals vv²/(kk·(t + taus)²), an inverse square of the time counted from −taus. -/
theorem viscous_load_eq_inverse_square_of_shifted_time (t pp kk vv taus Qvs : ℝ) (ht : 0 < t) (hpp : 0 < pp) (hkk : 0 < kk) (hvv : 0 < vv)
    (etaus : taus = vv / (kk * pp)) (eQvs : Qvs = kk * pp ^ 2 / (1 + t / taus) ^ 2) :
    Qvs = vv ^ 2 / (kk * (t + taus) ^ 2) := by
  subst eQvs etaus
  field_simp
  ring

/-- For the path with viscous coefficient vv/(pp·t), whose time scale equals the waiting time t, the viscous load at time t is pp·vv/(4t). -/
theorem viscous_load_when_time_scale_equals_waiting_time (t pp vv : ℝ) (ht : 0 < t) (hpp : 0 < pp) (hvv : 0 < vv) :
    vv / (pp * t) * pp ^ 2 / (1 + t / (vv / (vv / (pp * t) * pp))) ^ 2 = pp * vv / (4 * t) := by
  field_simp
  ring

/-- For a round tube, the crossover pressure, which is Knudsen's conductance 2π·ra³·vb/(3·ell) divided by the viscous coefficient kgeo = π·ra⁴/(16·vis·ell), equals 32·vis·vb/(3·ra). It does not contain the tube length. -/
theorem crossover_pressure_of_round_tube (ra vis ell vb kgeo : ℝ) (hra : 0 < ra) (hvis : 0 < vis) (hell : 0 < ell) (hvb : 0 < vb)
    (ekgeo : kgeo = π * ra ^ 4 / (16 * vis * ell)) :
    2 * π * ra ^ 3 * vb / (3 * ell) / kgeo = 32 * vis * vb / (3 * ra) := by
  subst ekgeo
  field_simp
  ring

/-- For t > 0, the pressure Pms = pcs/(exp(zs) − 1) satisfies the gas balance of the additive model: −vv times its derivative with respect to t equals kk·Pms² + cc·Pms. -/
theorem additive_model_pressure_satisfies_gas_balance (t pp kk vv cc pcs tms t0s zs Pms : ℝ) (ht : 0 < t) (hpp : 0 < pp) (hkk : 0 < kk)
    (hvv : 0 < vv) (hcc : 0 < cc) (hne : exp zs - 1 ≠ 0)
    (hne1 : exp ((t + vv / cc * log (1 + cc / kk / pp)) / (vv / cc)) - 1 ≠ 0)
    (epcs : pcs = cc / kk) (etms : tms = vv / cc) (et0s : t0s = tms * log (1 + pcs / pp))
    (ezs : zs = (t + t0s) / tms) (ePms : Pms = pcs / (exp zs - 1)) :
    (-vv) * deriv (fun t ↦ cc / kk / (exp ((t + vv / cc * log (1 + cc / kk / pp)) / (vv / cc)) - 1)) t = kk * Pms ^ 2 + cc * Pms := by
  subst ePms ezs et0s etms epcs
  have hder : HasDerivAt (fun t ↦ cc / kk / (exp ((t + vv / cc * log (1 + cc / kk / pp)) / (vv / cc)) - 1)) _ t :=
    (hasDerivAt_const _ (cc / kk)).fun_div ((((hasDerivAt_id' _).add_const (vv / cc * log (1 + cc / kk / pp))).div_const (vv / cc)).exp.sub_const 1) hne1
  rw [hder.deriv]
  field_simp
  ring

/-- The pressure Pms = pcs/(exp(zs) − 1) of the additive model equals the power law vv/(kk·(t + t0s)) times the correction factor zs/(exp(zs) − 1). -/
theorem additive_model_pressure_eq_power_law_times_correction (t pp kk vv cc pcs tms t0s zs Pms : ℝ) (ht : 0 < t) (hpp : 0 < pp) (hkk : 0 < kk)
    (hvv : 0 < vv) (hcc : 0 < cc) (hne : exp zs - 1 ≠ 0) (hne1 : kk * (t + t0s) ≠ 0)
    (epcs : pcs = cc / kk) (etms : tms = vv / cc) (et0s : t0s = tms * log (1 + pcs / pp))
    (ezs : zs = (t + t0s) / tms) (ePms : Pms = pcs / (exp zs - 1)) :
    Pms = vv / (kk * (t + t0s)) * zs / (exp zs - 1) := by
  subst ePms ezs et0s etms epcs
  grind

/-- The load Qms = cc·pcs/(4·sinh²(zs/2)) of the additive model equals the inverse-square law vv²/(kk·(t + t0s)²) times the correction factor ((zs/2)/sinh(zs/2))². -/
theorem additive_model_load_eq_inverse_square_times_correction (t pp kk vv cc pcs tms t0s zs Qms : ℝ) (ht : 0 < t) (hpp : 0 < pp) (hkk : 0 < kk)
    (hvv : 0 < vv) (hcc : 0 < cc) (hne : 4 * (sinh (zs / 2)) ^ 2 ≠ 0)
    (hne1 : kk * (t + t0s) ^ 2 ≠ 0) (hne2 : sinh (zs / 2) ≠ 0) (epcs : pcs = cc / kk)
    (etms : tms = vv / cc) (et0s : t0s = tms * log (1 + pcs / pp))
    (ezs : zs = (t + t0s) / tms) (eQms : Qms = cc * pcs / (4 * (sinh (zs / 2)) ^ 2)) :
    Qms = vv ^ 2 / (kk * (t + t0s) ^ 2) * (zs / 2 / sinh (zs / 2)) ^ 2 := by
  subst eQms ezs et0s etms epcs
  grind

end DecayOfAVirtualLeakInverse
